import Mathlib

/-!
# Hot-electron flights and current ratios in a floating-gate cell

In the high-field region of an n-channel floating-gate cell, electrons start from rest and are accelerated by a uniform field of magnitude Ef. In each path element dz an electron is scattered with probability dz/L, whatever its energy and earlier path. Here z is the distance travelled and L the mean free path. The probability of travelling z without scattering is exp(−z/L).

A flight that gains a threshold energy can create an electron–hole pair, whose hole flows to the substrate, or carry the electron into the gate. For either process, a is its threshold energy divided by the elementary charge. The ratio of the substrate or gate current to the drain current is modelled as Ap·exp(−a/(L·Ef)). The prefactor Ap is the mean number of flights per channel electron times the probability that a flight reaching the threshold leads to the process. The oxide field is fixed, and Ap, a and L do not depend on Ef.
-/

open Real

namespace HotElectronFlightsAndCurrentRatios

/-- The derivative of the survival probability exp(−z/L) with respect to the distance z is minus this probability divided by the mean free path L. -/
theorem deriv_survival_probability_eq_neg_div_mean_free_path (z L : ℝ) (hz : 0 < z) (hL : 0 < L) :
    deriv (fun z ↦ exp ((-z) / L)) z = (-exp ((-z) / L)) / L := by
  have hder : HasDerivAt (fun z ↦ exp ((-z) / L)) _ z :=
    ((hasDerivAt_id' _).fun_neg.div_const L).exp
  rw [hder.deriv]
  ring

/-- The logarithmic sensitivity of the current ratio to the field, Ef times the derivative of the ratio's logarithm with respect to Ef, equals a/(L·Ef). -/
theorem log_sensitivity_of_current_ratio_to_field (L a Ap Ef : ℝ) (hL : 0 < L) (ha : 0 < a) (hAp : 0 < Ap) (hEf : 0 < Ef) :
    Ef * deriv (fun Ef ↦ log (Ap * exp ((-a) / (L * Ef)))) Ef = a / (L * Ef) := by
  have hder : HasDerivAt (fun Ef ↦ log (Ap * exp ((-a) / (L * Ef)))) _ Ef :=
    (((hasDerivAt_const _ (-a)).fun_div ((hasDerivAt_id' _).const_mul L) (by positivity)).exp.const_mul Ap).log (by positivity)
  rw [hder.deriv]
  field_simp
  ring

end HotElectronFlightsAndCurrentRatios
